import Mathlib

/-!
# Steady peeling of a plastically bending metal film: fibre energies and toughness

A film (thickness h, modulus E, yield stress σy, tangent modulus eta·E, kinematic hardening) peels steadily from a rigid substrate, deforming by bending alone. Each initially stress-free fibre is strained to ee·σy/E, reaching stress sm·σy, then returns to zero strain. Its plastic work and residual elastic energy densities, in units of σy²/(2E), are wp1, wr1 (1<ee≤2) and wp2, wr2 (ee≥2).

k is the curvature at the peel root divided by 2σy/(Eh). With interface separation energy Γ₀, Lam = 6EΓ₀/(σy²h). The root condition, an energy balance, is Lam = eta·k² + (1−eta)(3−2/k) for k≥1. Φ is steady-state toughness divided by Γ₀. Integrating through the thickness gives Φ−1 as X1 = (1−eta)·N1/Lam for 1≤k≤2 and X2 = (1−eta)·N2/Lam for k≥2, where N1 = (k−1)²(k+2)/k and N2 = 6k−15+10/k. Xrho is X2 expressed through rho = eta/(1−eta); ufac is (Lam−1)/(k−1). These formulas are taken as premises.
-/

open Real

namespace SteadyPeelingOfAPlasticallyBending

/-- A fibre that unloads elastically to zero strain from the peak stress sm = 1 + eta·(ee−1) ends at the stress −(1−eta)(ee−1), in units of σy. -/
theorem final_stress_after_elastic_unloading (ee eta sm : ℝ) (hee : 0 < ee) (heta : 0 < eta) (esm : sm = 1 + eta * (ee - 1)) :
    sm - ee = (-(1 - eta)) * (ee - 1) := by
  subst esm
  ring

/-- From the peak stress sm, an elastic drop of 2 followed by reverse yielding over the remaining strain ee−2 leaves the stress −(1−eta), in units of σy, whatever the value of ee. -/
theorem final_stress_after_reverse_yield (ee eta sm : ℝ) (hee : 0 < ee) (heta : 0 < eta) (esm : sm = 1 + eta * (ee - 1)) :
    sm - 2 - eta * (ee - 2) = -(1 - eta) := by
  subst esm
  ring

/-- For a fibre that yields on loading and unloads elastically, the plastic work and residual elastic energy densities add up to (1−eta)(ee²−1), in units of σy²/(2E). -/
theorem fibre_energy_without_reverse_yield (ee eta wp1 wr1 : ℝ) (hee : 0 < ee) (heta : 0 < eta)
    (ewp1 : wp1 = (1 - eta) * (ee - 1) * (2 + eta * (ee - 1)))
    (ewr1 : wr1 = (1 - eta) ^ 2 * (ee - 1) ^ 2) :
    wp1 + wr1 = (1 - eta) * (ee ^ 2 - 1) := by
  subst ewr1 ewp1
  ring

/-- For a fibre that also yields in reverse, the plastic work and residual elastic energy densities add up to (1−eta)(4·ee−5), in units of σy²/(2E). -/
theorem fibre_energy_with_reverse_yield (ee eta wp2 wr2 : ℝ) (hee : 0 < ee) (heta : 0 < eta)
    (ewp2 : wp2 = (1 - eta) * (4 * ee - 6 + eta)) (ewr2 : wr2 = (1 - eta) ^ 2) :
    wp2 + wr2 = (1 - eta) * (4 * ee - 5) := by
  subst ewr2 ewp2
  ring

/-- On the branch without reverse yield, where Φ = 1 + X1, the root condition gives Lam·Φ = k². -/
theorem scaled_toughness_without_reverse_yield (k eta Lam N1 X1 : ℝ) (hk : 0 < k) (heta : 0 < eta) (hne : Lam ≠ 0)
    (eLam : Lam = eta * k ^ 2 + (1 - eta) * (3 - 2 / k))
    (eN1 : N1 = (k - 1) ^ 2 * (k + 2) / k) (eX1 : X1 = (1 - eta) * N1 / Lam) :
    Lam * (1 + X1) = k ^ 2 := by
  subst eX1 eN1 eLam
  grind

/-- On the branch with reverse yield, where Φ = 1 + X2, the root condition gives Lam·Φ = eta·k² + (1−eta)(6k−12+8/k). -/
theorem scaled_toughness_with_reverse_yield (k eta Lam N2 X2 : ℝ) (hk : 0 < k) (heta : 0 < eta) (hne : Lam ≠ 0)
    (eLam : Lam = eta * k ^ 2 + (1 - eta) * (3 - 2 / k)) (eN2 : N2 = 6 * k - 15 + 10 / k)
    (eX2 : X2 = (1 - eta) * N2 / Lam) :
    Lam * (1 + X2) = eta * k ^ 2 + (1 - eta) * (6 * k - 12 + 8 / k) := by
  subst eX2 eN2 eLam
  grind

/-- The distance Lam−1 from first yield factors as (k−1)·ufac, with ufac = eta·(k+1) + 2(1−eta)/k. -/
theorem root_condition_factors_at_first_yield (k eta Lam ufac : ℝ) (hk : 0 < k) (heta : 0 < eta)
    (eLam : Lam = eta * k ^ 2 + (1 - eta) * (3 - 2 / k))
    (eufac : ufac = eta * (k + 1) + 2 * (1 - eta) / k) :
    Lam - 1 = (k - 1) * ufac := by
  subst eufac eLam
  field_simp
  ring

/-- The expression (k+2)/(k·Lam·(3/4)·ufac²) equals 1 at k = 1. It is the ratio of X1 to the onset form (3/4)(1−eta)(Lam−1)² with the common factor (1−eta)(k−1)² cancelled. -/
theorem quadratic_onset_ratio_is_one_at_first_yield (eta : ℝ) (heta : 0 < eta)
    (hne : 1 * (eta * 1 ^ 2 + (1 - eta) * (3 - 2 / 1)) * (3 / 4) * (eta * (1 + 1) + 2 * (1 - eta) / 1) ^ 2 ≠ 0) :
    (1 + 2) / (1 * (eta * 1 ^ 2 + (1 - eta) * (3 - 2 / 1)) * (3 / 4) * (eta * (1 + 1) + 2 * (1 - eta) / 1) ^ 2) = 1 := by
  ring

/-- At k = 2, where reverse yield begins, the root condition gives Lam = 2(1+eta). -/
theorem inverse_thickness_at_onset_of_reverse_yield (eta : ℝ) (heta : 0 < eta) :
    eta * 2 ^ 2 + (1 - eta) * (3 - 2 / 2) = 2 * (1 + eta) := by
  ring

/-- At k = 2, where reverse yield begins, the toughness ratio Φ = 1 + X2 equals 2/(1+eta). -/
theorem toughness_at_onset_of_reverse_yield (eta : ℝ) (heta : 0 < eta) (hne : eta * 2 ^ 2 + (1 - eta) * (3 - 2 / 2) ≠ 0) :
    1 + (1 - eta) * (6 * 2 - 15 + 10 / 2) / (eta * 2 ^ 2 + (1 - eta) * (3 - 2 / 2)) = 2 / (1 + eta) := by
  grind

/-- The root condition gives Lam/k² = eta + (1−eta)(3k−2)/k³. On the branch without reverse yield this quantity is 1/Φ. -/
theorem reciprocal_toughness_without_reverse_yield (k eta Lam : ℝ) (hk : 0 < k) (heta : 0 < eta)
    (eLam : Lam = eta * k ^ 2 + (1 - eta) * (3 - 2 / k)) :
    Lam / k ^ 2 = eta + (1 - eta) * (3 * k - 2) / k ^ 3 := by
  subst eLam
  field_simp

/-- With eta = rho/(1+rho), the excess toughness Φ−1 on the branch with reverse yield equals (6k²−15k+10)/(rho·k³+3k−2). -/
theorem excess_toughness_with_reverse_yield_as_rational_function (k rho Xrho : ℝ) (hk : 0 < k) (hrho : 0 < rho) (hne : rho * k ^ 3 + 3 * k - 2 ≠ 0)
    (hne1 : rho / (1 + rho) * k ^ 2 + (1 - rho / (1 + rho)) * (3 - 2 / k) ≠ 0)
    (eXrho : Xrho = (6 * k ^ 2 - 15 * k + 10) / (rho * k ^ 3 + 3 * k - 2)) :
    (1 - rho / (1 + rho)) * (6 * k - 15 + 10 / k) / (rho / (1 + rho) * k ^ 2 + (1 - rho / (1 + rho)) * (3 - 2 / k)) = Xrho := by
  subst eXrho
  field_simp
  ring

end SteadyPeelingOfAPlasticallyBending
